import Mathlib

/-!
# Oxidant flux and growth rate of a steam oxide on silicon

An oxide layer of thickness x grows on silicon in steam at constant temperature and pressure. The oxidant diffuses through the oxide with diffusivity Dox and reacts at the silicon interface. Its concentration is Cs just inside the outer oxide surface and Ci at the silicon interface. The reaction rate per unit area is kr·Ci, with kr the rate constant of the interface reaction. The flux is taken as quasi-steady, that is, the same at every depth in the oxide. Nox is the number of oxidant molecules consumed per unit volume of oxide grown, so the thickness grows at the rate kr·Ci/Nox.
-/

open Real

namespace OxidantFluxAndGrowthRateOf

/-- If the interface concentration is Ci = Cs/(1 + kr·x/Dox), the diffusive flux Dox·(Cs − Ci)/x through the oxide equals the reaction rate kr·Ci per unit area. -/
theorem diffusion_flux_eq_reaction_rate (x kr Dox Cs Ci : ℝ) (hx : 0 < x) (hkr : 0 < kr) (hDox : 0 < Dox) (hCs : 0 < Cs)
    (eCi : Ci = Cs / (1 + kr * x / Dox)) :
    Dox * (Cs - Ci) / x = kr * Ci := by
  subst eCi
  field_simp
  ring

/-- With the same interface concentration, the growth rate kr·Ci/Nox equals B/(A + 2x), where B = 2·Dox·Cs/Nox is the parabolic constant and A = 2·Dox/kr is a length. -/
theorem growth_rate_eq_parabolic_constant_div (x kr Dox Cs Nox Ci : ℝ) (hx : 0 < x) (hkr : 0 < kr) (hDox : 0 < Dox) (hCs : 0 < Cs)
    (hNox : 0 < Nox) (eCi : Ci = Cs / (1 + kr * x / Dox)) :
    kr * Ci / Nox = 2 * Dox * Cs / Nox / (2 * Dox / kr + 2 * x) := by
  subst eCi
  field_simp

end OxidantFluxAndGrowthRateOf
